import Mathlib

/-!
# EWMA weight when every m-th run is measured: algebra and calculus steps

A process disturbance changes each run by aₜ−q·aₜ₋₁ (an IMA(1,1) model), with uncorrelated zero-mean shocks aₜ of variance s², 0<q<1 and w=1−q. Every m-th run is measured, and the reading updates an exponentially weighted moving-average (EWMA) controller with weight 0<λ<2. The sampled disturbance is again IMA(1,1), with innovation variance sₘ². The optimal weight wₘ solves wₘ²/(1−wₘ)=m·w²/(1−w), and the measured runs have mean-square deviation sₘ²[1+(λ−wₘ)²/(λ(2−λ))]. The theorems check algebra and calculus steps behind these results.

In the identity for sampled differences, p is the sampling interval m and u is w, so 1−u is q. In the derivative, u is a weight and the variable of differentiation. In the mean-square and lag-one identities, u is the controller's weight λ and v is the optimal weight wₘ.
-/

open Real

namespace EwmaWeightWhenEveryMTh

/-- The squared shock coefficients in the difference of two successive sampled disturbances, whose sum is its variance divided by s², satisfy 1 + (m−1)w² + q² = m·w² + 2q. -/
theorem sampled_difference_squared_coefficient_sum (p u : ℝ) (hp : 0 < p) (hu : 0 < u) :
    1 + (p - 1) * u ^ 2 + (1 - u) ^ 2 = p * u ^ 2 + 2 * (1 - u) := by
  ring

/-- For positive u ≠ 1, the function u²/(1−u) in the equation for the optimal weight has the derivative u(2−u)/(1−u)². -/
theorem deriv_of_weight_equation_function (u : ℝ) (hu : 0 < u) (hne : 1 - u ≠ 0) (hne1 : (1 - u) ^ 2 ≠ 0) :
    deriv (fun u ↦ u ^ 2 / (1 - u)) u = u * (2 - u) / (1 - u) ^ 2 := by
  have hder : HasDerivAt (fun u ↦ u ^ 2 / (1 - u)) _ u :=
    ((hasDerivAt_id' _).fun_pow 2).fun_div ((hasDerivAt_id' _).const_sub 1) hne
  rw [hder.deriv]
  ring

/-- The numerator of the measured runs' mean-square deviation, taken in units of sₘ² over the denominator λ(2−λ), satisfies λ(2−λ) + (λ−wₘ)² = wₘ² + 2(1−wₘ)λ. -/
theorem measured_mean_square_numerator_identity (u v : ℝ) (hu : 0 < u) (hv : 0 < v) :
    u * (2 - u) + (u - v) ^ 2 = v ^ 2 + 2 * (1 - v) * u := by
  ring

/-- The expression (wₘ−λ) + (wₘ−λ)²(1−λ)/(1−(1−λ)²) for the covariance of successive measured deviations, in units of sₘ², equals (wₘ−λ)(1−(1−λ)(1−wₘ))/(λ(2−λ)) when the denominators are nonzero. -/
theorem lag_one_covariance_factored_form (u v : ℝ) (hu : 0 < u) (hv : 0 < v) (hne : 1 - (1 - u) ^ 2 ≠ 0) (hne1 : u * (2 - u) ≠ 0) :
    v - u + (v - u) ^ 2 * (1 - u) / (1 - (1 - u) ^ 2) = (v - u) * (1 - (1 - u) * (1 - v)) / (u * (2 - u)) := by
  grind

end EwmaWeightWhenEveryMTh
